import Mathlib

/-!
# Hydrogen abstraction versus recombination of butyl radicals after a pulse

An instantaneous extreme-ultraviolet pulse releases butyl radicals at number density Ra in a model tin-oxo cage film. The well-mixed radicals either abstract hydrogen from donors in excess, giving butane, or recombine in pairs, giving octane. Their density R obeys dR/dt = −ka·R − 2·kb·R², with R(0) = Ra and constant coefficients. Here ka is the pseudo-first-order abstraction rate coefficient, and kb·R² counts recombination events per unit volume and time, each removing two radicals.

The scaled density is r = R/Ra, the scaled time is tau = ka·t, and x = 2·kb·Ra/ka is the initial ratio of radical loss by recombination to loss by abstraction. Asym is the final butane density, whose expression (ka/(2·kb))·ln(1+x) is taken as a premise. The symbol nsym stands for x/((1+x)·ln(1+x)), the local order of butane formation in Ra.
-/

open Real

namespace HydrogenAbstractionVersusRecombinationOfButyl

/-- For positive x and tau, the scaled radical density r = 1/((1+x)·exp(tau) − x) satisfies the scaled rate equation dr/dtau = −r − x·r². -/
theorem radical_decay_satisfies_rate_equation (x tau r : ℝ) (hx : 0 < x) (htau : 0 < tau) (hne : (1 + x) * exp tau - x ≠ 0)
    (er : r = 1 / ((1 + x) * exp tau - x)) :
    deriv (fun tau ↦ 1 / ((1 + x) * exp tau - x)) tau = (-r) - x * r ^ 2 := by
  subst er
  have hder : HasDerivAt (fun tau ↦ 1 / ((1 + x) * exp tau - x)) _ tau :=
    (hasDerivAt_const _ 1).fun_div (((hasDerivAt_id' _).exp.const_mul (1 + x)).sub_const x) hne
  rw [hder.deriv]
  field_simp
  ring

/-- The scaled radical density 1/((1+x)·exp(tau) − x) equals 1 at tau = 0. -/
theorem radical_decay_satisfies_initial_condition (x : ℝ) (hx : 0 < x) (hne : (1 + x) * exp 0 - x ≠ 0) :
    1 / ((1 + x) * exp 0 - x) = 1 := by
  norm_num

/-- The logarithmic derivative of the final butane density with respect to the initial radical density, (Ra/Asym)·∂Asym/∂Ra at fixed ka and kb, equals nsym = x/((1+x)·ln(1+x)), where x = 2·kb·Ra/ka. -/
theorem butane_order_in_initial_radical_density (ka kb Ra Asym nsym : ℝ) (hka : 0 < ka) (hkb : 0 < kb) (hRa : 0 < Ra)
    (hne : (1 + 2 * kb * Ra / ka) * log (1 + 2 * kb * Ra / ka) ≠ 0) (hne1 : Asym ≠ 0)
    (eAsym : Asym = ka / (2 * kb) * log (1 + 2 * kb * Ra / ka))
    (ensym : nsym = 2 * kb * Ra / ka / ((1 + 2 * kb * Ra / ka) * log (1 + 2 * kb * Ra / ka))) :
    Ra * deriv (fun Ra ↦ ka / (2 * kb) * log (1 + 2 * kb * Ra / ka)) Ra / Asym = nsym := by
  subst ensym eAsym
  have hder : HasDerivAt (fun Ra ↦ ka / (2 * kb) * log (1 + 2 * kb * Ra / ka)) _ Ra :=
    (((((hasDerivAt_id' _).const_mul (2 * kb)).div_const ka).const_add 1).log (by positivity)).const_mul (ka / (2 * kb))
  rw [hder.deriv]
  field_simp

/-- The logarithmic derivative of the final butane density with respect to the recombination rate coefficient, (kb/Asym)·∂Asym/∂kb at fixed ka and Ra, equals nsym − 1. -/
theorem butane_exponent_in_recombination_coefficient (ka kb Ra Asym nsym : ℝ) (hka : 0 < ka) (hkb : 0 < kb) (hRa : 0 < Ra)
    (hne : (1 + 2 * kb * Ra / ka) * log (1 + 2 * kb * Ra / ka) ≠ 0) (hne1 : Asym ≠ 0)
    (eAsym : Asym = ka / (2 * kb) * log (1 + 2 * kb * Ra / ka))
    (ensym : nsym = 2 * kb * Ra / ka / ((1 + 2 * kb * Ra / ka) * log (1 + 2 * kb * Ra / ka))) :
    kb * deriv (fun kb ↦ ka / (2 * kb) * log (1 + 2 * kb * Ra / ka)) kb / Asym = nsym - 1 := by
  subst ensym eAsym
  have hder : HasDerivAt (fun kb ↦ ka / (2 * kb) * log (1 + 2 * kb * Ra / ka)) _ kb :=
    ((hasDerivAt_const _ ka).fun_div ((hasDerivAt_id' _).const_mul 2) (by positivity)).fun_mul ((((((hasDerivAt_id' _).const_mul 2).mul_const Ra).div_const ka).const_add 1).log (by positivity))
  rw [hder.deriv]
  grind

end HydrogenAbstractionVersusRecombinationOfButyl
